import Mathlib

/-!
# Near-field heat conductance between a sphere and a plate: derivatives for a model law with a crossover length

A sphere of radius r hangs above a flat plate at smallest gap d, and each body has a uniform temperature. For parallel plates at gap u, the near-field part of the radiative conductance per unit area is assumed to be B·l/(u(u + l)), where B is a constant strength in W/(m K) and l is a crossover length. Its integral from u to infinity is B·log(1 + l/u). Heat exchange is taken as local: each piece of the lower hemisphere contributes the plate value at its own vertical gap times its area projected on the plate, and the upper hemisphere contributes nothing. The sphere–plate conductance is then 2πB times r·log(1 + l/d) minus the integral of log(1 + l/u) over u from d to d + r.
-/

open Real

namespace NearFieldHeatConductanceBetweenA

/-- The derivative of B·log(1 + l/u) with respect to the gap u is −B·l/(u(u + l)), the negative of the near-field plate–plate conductance per unit area. -/
theorem deriv_integrated_plate_conductance (l u B : ℝ) (hl : 0 < l) (hu : 0 < u) (hB : 0 < B) :
    deriv (fun u ↦ B * log (1 + l / u)) u = (-B) * l / (u * (u + l)) := by
  have hder : HasDerivAt (fun u ↦ B * log (1 + l / u)) _ u :=
    ((((hasDerivAt_const _ l).fun_div (hasDerivAt_id' _) (by positivity)).const_add 1).log (by positivity)).const_mul B
  rw [hder.deriv]
  field_simp
  ring

/-- The function u·log(1 + l/u) + l·log(u + l) has the derivative log(1 + l/u) with respect to the gap u. -/
theorem antiderivative_of_log_one_add_crossover_div_gap (l u : ℝ) (hl : 0 < l) (hu : 0 < u) :
    deriv (fun u ↦ u * log (1 + l / u) + l * log (u + l)) u = log (1 + l / u) := by
  have hder : HasDerivAt (fun u ↦ u * log (1 + l / u) + l * log (u + l)) _ u :=
    ((hasDerivAt_id' _).fun_mul ((((hasDerivAt_const _ l).fun_div (hasDerivAt_id' _) (by positivity)).const_add 1).log (by positivity))).fun_add ((((hasDerivAt_id' _).add_const l).log (by positivity)).const_mul l)
  rw [hder.deriv]
  field_simp
  ring

/-- The sphere–plate conductance divided by 2πB, written in closed form for projected areas, has the derivative −r·l/(d(d + l)) + log(1 + l/d) − log(1 + l/(d + r)) with respect to the smallest gap d. -/
theorem deriv_sphere_plate_conductance_projected_area (r d l : ℝ) (hr : 0 < r) (hd : 0 < d) (hl : 0 < l) :
    deriv (fun d ↦ r * log (1 + l / d) - ((d + r) * log (1 + l / (d + r)) - d * log (1 + l / d) + l * log ((d + r + l) / (d + l)))) d = (-r) * l / (d * (d + l)) + log (1 + l / d) - log (1 + l / (d + r)) := by
  have hder : HasDerivAt (fun d ↦ r * log (1 + l / d) - ((d + r) * log (1 + l / (d + r)) - d * log (1 + l / d) + l * log ((d + r + l) / (d + l)))) _ d :=
    (((((hasDerivAt_const _ l).fun_div (hasDerivAt_id' _) (by positivity)).const_add 1).log (by positivity)).const_mul r).fun_sub (((((hasDerivAt_id' _).add_const r).fun_mul ((((hasDerivAt_const _ l).fun_div ((hasDerivAt_id' _).add_const r) (by positivity)).const_add 1).log (by positivity))).fun_sub ((hasDerivAt_id' _).fun_mul ((((hasDerivAt_const _ l).fun_div (hasDerivAt_id' _) (by positivity)).const_add 1).log (by positivity)))).fun_add ((((((hasDerivAt_id' _).add_const r).add_const l).fun_div ((hasDerivAt_id' _).add_const l) (by positivity)).log (by positivity)).const_mul l))
  rw [hder.deriv]
  field_simp
  ring

end NearFieldHeatConductanceBetweenA
